import Mathlib

/-!
# Outer-sphere reorganisation energy of an ion near a metal electrode

An ion exchanges one electron with a plane, perfectly conducting electrode. The ion is a sphere with uniform surface charge, and a linear dielectric fills the half-space, including the sphere. In this model the outer-sphere reorganisation energy is λ = e²/(8πε₀) · (1/ε_op − 1/ε_s) · (1/a − 1/(2d)), with ion radius a, distance d ≥ a from the ion's centre to the metal surface, and optical and static relative permittivities ε_op < ε_s. The second factor is the solvent factor, the third the geometric factor.

In the first theorem, u = d/a − 1. In the two theorems on exponents, A = a and B = d. In the last two, u = ε_s − ε_op, while A is the permittivity held fixed: first ε_op, then ε_s.
-/

open Real

namespace OuterSphereReorganisationEnergyOfAn

/-- For d = a(1 + u) with u > 0, the linear contact form (1 + u)/2 exceeds the ratio of λ to its isolated-ion value, 1 − 1/(2(1 + u)), by u²/(2(1 + u)). -/
theorem linear_contact_form_excess (u : ℝ) (hu : 0 < u) :
    (1 + u) / 2 - (1 - 1 / (2 * (1 + u))) = u ^ 2 / (2 * (1 + u)) := by
  field_simp
  ring

/-- The local exponent (logarithmic derivative) of the geometric factor with respect to the ion radius, at fixed distance, is −1/(1 − a/(2d)). -/
theorem geometric_factor_exponent_in_radius (A B : ℝ) (hA : 0 < A) (hB : 0 < B) (hne : 1 / A - 1 / (2 * B) ≠ 0)
    (hne1 : 1 - A / (2 * B) ≠ 0) :
    A * deriv (fun A ↦ 1 / A - 1 / (2 * B)) A / (1 / A - 1 / (2 * B)) = (-1) / (1 - A / (2 * B)) := by
  have hder : HasDerivAt (fun A ↦ 1 / A - 1 / (2 * B)) _ A :=
    ((hasDerivAt_const _ 1).fun_div (hasDerivAt_id' _) (by positivity)).sub_const (1 / (2 * B))
  rw [hder.deriv]
  field_simp
  ring

/-- The local exponent (logarithmic derivative) of the geometric factor with respect to the distance from the metal, at fixed radius, is (a/(2d))/(1 − a/(2d)). -/
theorem geometric_factor_exponent_in_distance (A B : ℝ) (hA : 0 < A) (hB : 0 < B) (hne : 1 / A - 1 / (2 * B) ≠ 0)
    (hne1 : 1 - A / (2 * B) ≠ 0) :
    B * deriv (fun B ↦ 1 / A - 1 / (2 * B)) B / (1 / A - 1 / (2 * B)) = A / (2 * B) / (1 - A / (2 * B)) := by
  have hder : HasDerivAt (fun B ↦ 1 / A - 1 / (2 * B)) _ B :=
    ((hasDerivAt_const _ 1).fun_div ((hasDerivAt_id' _).const_mul 2) (by positivity)).const_sub (1 / A)
  rw [hder.deriv]
  field_simp
  ring

/-- At fixed ε_op, the derivative of the solvent factor with respect to the permittivity difference ε_s − ε_op is 1/ε_op² where the difference is zero. -/
theorem solvent_factor_slope_at_fixed_optical_permittivity (A : ℝ) (hA : 0 < A) (hne : A + 0 ≠ 0) :
    deriv (fun u ↦ 1 / A - 1 / (A + u)) 0 = 1 / A ^ 2 := by
  have hder : HasDerivAt (fun u ↦ 1 / A - 1 / (A + u)) _ 0 :=
    ((hasDerivAt_const _ 1).fun_div ((hasDerivAt_id' _).const_add A) (by positivity)).const_sub (1 / A)
  rw [hder.deriv]
  ring

/-- At fixed ε_s, the derivative of the solvent factor with respect to the permittivity difference ε_s − ε_op is 1/ε_s² where the difference is zero. -/
theorem solvent_factor_slope_at_fixed_static_permittivity (A : ℝ) (hA : 0 < A) (hne : A - 0 ≠ 0) :
    deriv (fun u ↦ 1 / (A - u) - 1 / A) 0 = 1 / A ^ 2 := by
  have hder : HasDerivAt (fun u ↦ 1 / (A - u) - 1 / A) _ 0 :=
    ((hasDerivAt_const _ 1).fun_div ((hasDerivAt_id' _).const_sub A) (by positivity)).sub_const (1 / A)
  rw [hder.deriv]
  ring

end OuterSphereReorganisationEnergyOfAn
